import Mathlib

/-!
# Alternation of Si¹⁺ and Si³⁺ at an oxidising Si(111) interface

Oxygen bridges Si–Si bonds at a Si(111)/oxide interface; Siⁿ⁺ has n bridged bonds. With cubic lattice constant L, bilayers repeat every L/√3, and each atomic plane holds Ns = 4/(√3·L²) atoms per area. On abrupt terraces a fraction y of the area ends in Si³⁺, the rest in Si¹⁺; without edges their densities are N₃ = y·Ns and N₁ = (1−y)·Ns. Oxidation proceeds plane by plane at constant oxygen uptake Js (atoms per area and time); u is the time since y = 0, and x = Js·u/(4Ns). In stage I (0 ≤ x ≤ 3/4, bridging within a bilayer) y = 4x/3; in stage II (3/4 ≤ x ≤ 1, bridging between bilayers) y = 4(1−x). Edges are counted for separate rhombic stage I islands of w×w fully oxidised atoms in the bilayer's upper plane, y being the islands' share of that plane.
-/

open Real

namespace AlternationOfSiAndSiAt

/-- Two planes of 4/(√3·L²) atoms per area in each period L/√3 give the volume density 8/L³, eight atoms per cubic cell. -/
theorem two_planes_per_period_give_diamond_density (L : ℝ) (hL : 0 < L) :
    2 * (4 / (√3 * L ^ 2)) / (L / √3) = 8 / L ^ 3 := by
  field_simp
  ring

/-- The ratio ρ = N₃/N₁ = y/(1−y) gives back the area fraction as ρ/(1+ρ) = y, for y > 0 and y ≠ 1. -/
theorem area_fraction_from_density_ratio (y : ℝ) (hy : 0 < y) (hne : 1 + y / (1 - y) ≠ 0) (hne1 : 1 - y ≠ 0) :
    y / (1 - y) / (1 + y / (1 - y)) = y := by
  field_simp
  ring

/-- With the stage I fraction y = 4x/3, the ratio N₃/N₁ = y/(1−y) equals 4x/(3−4x), for x > 0 and x ≠ 3/4. -/
theorem density_ratio_in_stage_one (x : ℝ) (hx : 0 < x) (hne : 1 - 4 * x / 3 ≠ 0) (hne1 : 3 - 4 * x ≠ 0) :
    4 * x / 3 / (1 - 4 * x / 3) = 4 * x / (3 - 4 * x) := by
  field_simp

/-- With the stage II fraction y = 4(1−x), the ratio N₃/N₁ = y/(1−y) equals 4(1−x)/(4x−3), for x > 0 and x ≠ 3/4. -/
theorem density_ratio_in_stage_two (x : ℝ) (hx : 0 < x) (hne : 1 - 4 * (1 - x) ≠ 0) (hne1 : 4 * x - 3 ≠ 0) :
    4 * (1 - x) / (1 - 4 * (1 - x)) = 4 * (1 - x) / (4 * x - 3) := by
  ring

/-- The mean speed at which the crystal recedes, the bilayer period L/√3 divided by the cycle time 4Ns/Js with Ns = 4/(√3·L²), equals Js·L³/16. -/
theorem mean_recession_speed (L Js : ℝ) (hL : 0 < L) (hJs : 0 < Js) :
    L / √3 / (4 * (4 / (√3 * L ^ 2)) / Js) = Js * L ^ 3 / 16 := by
  field_simp
  ring

/-- The stage I expression for the Si³⁺ density, Ns·4x/3 with x = Js·u/(4Ns), has the derivative Js/3 with respect to the time u. -/
theorem si3_density_rate_in_stage_one (Ns Js u : ℝ) (hNs : 0 < Ns) (hJs : 0 < Js) (hu : 0 < u) :
    deriv (fun u ↦ Ns * 4 * (Js * u / (4 * Ns)) / 3) u = Js / 3 := by
  have hder : HasDerivAt (fun u ↦ Ns * 4 * (Js * u / (4 * Ns)) / 3) _ u :=
    ((((hasDerivAt_id' _).const_mul Js).div_const (4 * Ns)).const_mul (Ns * 4)).div_const 3
  rw [hder.deriv]
  field_simp

/-- The stage II expression for the Si³⁺ density, Ns·4(1−x) with x = Js·u/(4Ns), has the derivative −Js with respect to the time u. -/
theorem si3_density_rate_in_stage_two (Ns Js u : ℝ) (hNs : 0 < Ns) (hJs : 0 < Js) (hu : 0 < u) :
    deriv (fun u ↦ Ns * 4 * (1 - Js * u / (4 * Ns))) u = -Js := by
  have hder : HasDerivAt (fun u ↦ Ns * 4 * (1 - Js * u / (4 * Ns))) _ u :=
    ((((hasDerivAt_id' _).const_mul Js).div_const (4 * Ns)).const_sub 1).const_mul (Ns * 4)
  rw [hder.deriv]
  field_simp

/-- The counts of (w−1)² Si³⁺, 2(w−1) Si²⁺ and 2w+1 Si¹⁺ atoms in the lower plane of an island, weighted by their oxidation numbers, add up to 3w², the number of the island's bridged bonds within the bilayer. -/
theorem island_oxidation_numbers_sum_to_bridged_bonds (w : ℝ) (hw : 0 < w) :
    3 * (w - 1) ^ 2 + 4 * (w - 1) + 2 * w + 1 = 3 * w ^ 2 := by
  ring

/-- With island edges included, the densities N₁/Ns = 1 − y + y(2w+1)/w² and N₃/Ns = y(w−1)²/w² add up to 1 + 2y/w². -/
theorem si1_plus_si3_density_with_island_edges (w y : ℝ) (hw : 0 < w) (hy : 0 < y) :
    1 - y + y * (2 * w + 1) / w ^ 2 + y * (w - 1) ^ 2 / w ^ 2 = 1 + 2 * y / w ^ 2 := by
  field_simp
  ring

/-- At y = 1/2, the Si¹⁺ density with island edges included, N₁/Ns = 1/2 + (2w+1)/(2w²), equals (w+1)²/(2w²). -/
theorem si1_density_at_half_island_coverage (w : ℝ) (hw : 0 < w) :
    1 / 2 + (2 * w + 1) / (2 * w ^ 2) = (w + 1) ^ 2 / (2 * w ^ 2) := by
  field_simp
  ring

end AlternationOfSiAndSiAt
